import Mathlib

/-!
# Image charges for a point charge above a plane dielectric

A point charge q sits in vacuum at height h > 0 above a dielectric that fills the half-space z < 0. The relative permittivity of the dielectric is kap > 0. The height coordinate is z, and rho > 0 is the distance from the z axis, which passes through the charge.

Potentials are given in units of q/(4πε₀), with ε₀ the vacuum permittivity. The potential in the vacuum is that of the charge itself, of strength 1 at height h, and of an image charge −(kap − 1)/(kap + 1) at height −h. The potential in the dielectric is that of a single charge 2/(kap + 1) at height h. The derivatives are taken with respect to z at fixed rho and evaluated at the interface z = 0.
-/

open Real

namespace ImageChargesForAPointCharge

/-- At the interface z = 0, the image-charge potential of the vacuum side equals that of the dielectric side at every distance rho > 0 from the axis. -/
theorem image_potential_continuous_at_interface (kap rho h : ℝ) (hkap : 0 < kap) (hrho : 0 < rho) (hh : 0 < h)
    (hne : √(rho ^ 2 + (0 - h) ^ 2) ≠ 0) (hne1 : √(rho ^ 2 + (0 + h) ^ 2) ≠ 0) :
    1 / √(rho ^ 2 + (0 - h) ^ 2) - (kap - 1) / (kap + 1) / √(rho ^ 2 + (0 + h) ^ 2) = 2 / (kap + 1) / √(rho ^ 2 + (0 - h) ^ 2) := by
  field_simp
  ring

/-- At the interface z = 0, the z derivative of the vacuum potential equals kap times the z derivative of the dielectric potential. The normal component of the electric displacement is therefore the same on both sides. -/
theorem normal_displacement_continuous_at_interface (kap rho h : ℝ) (hkap : 0 < kap) (hrho : 0 < rho) (hh : 0 < h)
    (hne : √(rho ^ 2 + (0 - h) ^ 2) ≠ 0) (hne1 : √(rho ^ 2 + (0 + h) ^ 2) ≠ 0) :
    deriv (fun z ↦ 1 / √(rho ^ 2 + (z - h) ^ 2) - (kap - 1) / (kap + 1) / √(rho ^ 2 + (z + h) ^ 2)) 0 = kap * deriv (fun z ↦ 2 / (kap + 1) / √(rho ^ 2 + (z - h) ^ 2)) 0 := by
  have hder1 : HasDerivAt (fun z ↦ 1 / √(rho ^ 2 + (z - h) ^ 2) - (kap - 1) / (kap + 1) / √(rho ^ 2 + (z + h) ^ 2)) _ 0 :=
    ((hasDerivAt_const _ 1).fun_div (((((hasDerivAt_id' _).sub_const h).fun_pow 2).const_add (rho ^ 2)).sqrt (by positivity)) (by positivity)).fun_sub ((hasDerivAt_const _ ((kap - 1) / (kap + 1))).fun_div (((((hasDerivAt_id' _).add_const h).fun_pow 2).const_add (rho ^ 2)).sqrt (by positivity)) (by positivity))
  have hder2 : HasDerivAt (fun z ↦ 2 / (kap + 1) / √(rho ^ 2 + (z - h) ^ 2)) _ 0 :=
    (hasDerivAt_const _ (2 / (kap + 1))).fun_div (((((hasDerivAt_id' _).sub_const h).fun_pow 2).const_add (rho ^ 2)).sqrt (by positivity)) (by positivity)
  rw [hder1.deriv, hder2.deriv]
  field_simp
  ring

end ImageChargesForAPointCharge
